import Mathlib

/-!
# Chip-to-chip variation of oxide thickness: identities for hazard moments and thickness sensitivity

Chips fail by gate-oxide breakdown. Oxide thickness is d₀+x, with x Gaussian (mean zero, standard deviation s). A chip's cumulative hazard at time t is H=(t/η)ᵇ, with Weibull slope b>0 and scale life η. Assuming ln(η/η₀)=c·x with c>0 gives H=H₀·exp(sg·z), where subscript 0 marks nominal chips (x=0). Here z=−x/s is standard Gaussian and sg=b·c·s is the standard deviation of ln H; n is the order of a moment of H.

The coefficient c comes from linearising, at d₀, the assumed law ln(η/τ)=−gg·vv/d, where τ and gg are positive constants, vv is the voltage across the oxide and d its thickness. In the derivative, dd is the variable thickness d; in the log life ratio, dd is the nominal thickness d₀ and xx is the deviation x, taken positive.
-/

open Real

namespace ChipToChipVariationOfOxide

/-- Completing the square in the exponent of the Gaussian integrand for the n-th hazard moment: n·sg·z − z²/2 equals n²·sg²/2 − (z − n·sg)²/2. -/
theorem hazard_moment_exponent_complete_square (z sg n : ℝ) (hsg : 0 < sg) (hn : 0 < n) :
    n * sg * z - z ^ 2 / 2 = n ^ 2 * sg ^ 2 / 2 - (z - n * sg) ^ 2 / 2 := by
  ring

/-- At positive oxide thickness dd, the derivative of the logarithmic scale life ln(η/τ) = −gg·vv/dd with respect to dd is gg·vv/dd². -/
theorem log_scale_life_deriv_thickness (gg vv dd : ℝ) (hgg : 0 < gg) (hvv : 0 < vv) (hdd : 0 < dd) :
    deriv (fun dd ↦ (-gg) * vv / dd) dd = gg * vv / dd ^ 2 := by
  have hder : HasDerivAt (fun dd ↦ (-gg) * vv / dd) _ dd :=
    (hasDerivAt_const _ ((-gg) * vv)).fun_div (hasDerivAt_id' _) (by positivity)
  rw [hder.deriv]
  ring

/-- For an oxide thicker than the nominal thickness dd by xx > 0, the log life ratio ln(η/η₀) = gg·vv·(1/dd − 1/(dd + xx)) equals the linear term (gg·vv/dd²)·xx divided by 1 + xx/dd. -/
theorem log_life_ratio_eq_linear_term_over_thickness_ratio (gg vv dd xx : ℝ) (hgg : 0 < gg) (hvv : 0 < vv) (hdd : 0 < dd) (hxx : 0 < xx) :
    gg * vv * (1 / dd - 1 / (dd + xx)) = gg * vv / dd ^ 2 * xx / (1 + xx / dd) := by
  field_simp
  ring

end ChipToChipVariationOfOxide
